import Mathlib

/-!
# Pauli exclusion potential from the ideal Fermi gas: steps of the HNC inversion

The Pauli potential is the classical pair potential for which the hypernetted-chain (HNC) equations reproduce the parallel-spin pair distribution g₀ = 1 + h₀ of the uniform, unpolarised ideal electron gas. In thermal units it is −ln g₀ + h₀ − c₀, with c₀ the direct correlation function.

Here ns is the density per spin and s the parallel-spin structure factor S₀. The Fourier transform of h₀ is (s − 1)/ns; by the Ornstein–Zernike relation, that of c₀ is (1 − 1/s)/ns. The variables w and y are wave numbers divided by the Fermi wave number, t is k_BT/E_F, and et is the chemical potential divided by k_BT. Dcold is 1 − S₀ at T = 0, which for y ≤ 2 equals 1 − 3y/4 + y³/16. Gy is the weight of the sine in the Fourier integral for h₀ − c₀ at T = 0.
-/

open Real

namespace PauliExclusionPotentialFromTheIdeal

/-- For w > 0 and t > 0, the derivative of −(t/2) ln(1 + exp(et − w²/t)) with respect to w is w times the Fermi occupation 1/(exp(w²/t − et) + 1). -/
theorem antiderivative_of_wave_number_times_fermi_occupation (w t et : ℝ) (hw : 0 < w) (ht : 0 < t) :
    deriv (fun w ↦ (-t) / 2 * log (1 + exp (et - w ^ 2 / t))) w = w / (exp (w ^ 2 / t - et) + 1) := by
  have hder : HasDerivAt (fun w ↦ (-t) / 2 * log (1 + exp (et - w ^ 2 / t))) _ w :=
    ((((((hasDerivAt_id' _).fun_pow 2).div_const t).const_sub et).exp.const_add 1).log (by positivity)).const_mul ((-t) / 2)
  rw [hder.deriv]
  simp only [Real.exp_add, Real.exp_sub, Real.exp_neg]
  field_simp
  ring

/-- For positive structure factor s and density ns, the Fourier transform of the indirect term h₀ − c₀, namely (s − 1)/ns − (1 − 1/s)/ns, equals (1 − s)²/(ns·s). -/
theorem indirect_term_transform_from_structure_factor (s ns : ℝ) (hs : 0 < s) (hns : 0 < ns) :
    (s - 1) / ns - (1 - 1 / s) / ns = (1 - s) ^ 2 / (ns * s) := by
  field_simp
  ring

/-- The zero-temperature polynomial Dcold = 1 − 3y/4 + y³/16 factorises as (1 − y/2)²(1 + y/4). -/
theorem zero_temperature_structure_factor_deficit_factorises (y Dcold : ℝ) (hy : 0 < y) (eDcold : Dcold = 1 - 3 * y / 4 + y ^ 3 / 16) :
    Dcold = (1 - y / 2) ^ 2 * (1 + y / 4) := by
  subst eDcold
  ring

/-- With Dcold = 1 − 3y/4 + y³/16, the expression 1 − Dcold, which is the zero-temperature structure factor for y ≤ 2, equals y(12 − y²)/16. -/
theorem zero_temperature_structure_factor_polynomial (y Dcold : ℝ) (hy : 0 < y) (eDcold : Dcold = 1 - 3 * y / 4 + y ^ 3 / 16) :
    1 - Dcold = y * (12 - y ^ 2) / 16 := by
  subst eDcold
  ring

/-- With Dcold = 1 − 3y/4 + y³/16, y > 0 and nonzero denominators, the weight y·Dcold²/(1 − Dcold) in the integral for the indirect term equals Gy = 16(1 − y/2)⁴(1 + y/4)²/(12 − y²). -/
theorem zero_temperature_indirect_term_weight_closed_form (y Dcold Gy : ℝ) (hy : 0 < y) (hne : 12 - y ^ 2 ≠ 0) (hne1 : 1 - Dcold ≠ 0)
    (eDcold : Dcold = 1 - 3 * y / 4 + y ^ 3 / 16)
    (eGy : Gy = 16 * (1 - y / 2) ^ 4 * (1 + y / 4) ^ 2 / (12 - y ^ 2)) :
    y * Dcold ^ 2 / (1 - Dcold) = Gy := by
  subst eGy eDcold
  grind

end PauliExclusionPotentialFromTheIdeal
